import Mathlib

/-!
# Partial fractions for the truncation error of the cathode stress

A constant electric field drives atoms along a metal line with blocked ends, and the stress at the cathode is expanded in cosine modes, of which only the odd ones contribute. When the field is switched on, the error from keeping finitely many modes is 4/π² times the sum of 1/(2k + 1)² over the omitted modes, in units of the wind force per atomic volume times the line length. For k > 0, each term 1/(2k + 1)² lies below 1/(2k(2k + 2)) and above 1/((2k + 1)(2k + 3)). The theorems rewrite these two comparison terms as differences. The symbol k labels the odd mode number 2k + 1; in the theorems it may be any positive real number.
-/

open Real

namespace PartialFractionsForTheTruncationError

/-- The upper comparison term 1/(2k(2k + 2)) for the mode 2k + 1 equals one quarter of the difference 1/k − 1/(k + 1). -/
theorem upper_comparison_term_eq_quarter_difference (k : ℝ) (hk : 0 < k) :
    1 / (2 * k * (2 * k + 2)) = (1 / k - 1 / (k + 1)) / 4 := by
  field_simp
  ring

/-- The lower comparison term 1/((2k + 1)(2k + 3)) for the mode 2k + 1 equals half the difference 1/(2k + 1) − 1/(2k + 3). -/
theorem lower_comparison_term_eq_half_difference (k : ℝ) (hk : 0 < k) :
    1 / ((2 * k + 1) * (2 * k + 3)) = (1 / (2 * k + 1) - 1 / (2 * k + 3)) / 2 := by
  field_simp
  ring

end PartialFractionsForTheTruncationError
